import Mathlib

/-!
# Contact currents and photon flux in an illuminated off-state transistor

Monochromatic light falls at normal incidence on the semiconductor film of a transistor held off by its gate. The state is steady, and carriers enter and leave only through source and drain. G is the number of electron–hole pairs created per second, U the number lost per second by recombination, nS the net rate at which electrons leave through the source, and pD the net rate at which holes leave through the drain. Since creation equals loss for each carrier, electrons leave through the drain at the net rate G − nS − U, and holes through the source at G − pD − U.

P is the incident photon flux, Rf the fraction reflected at the front, al the constant absorption coefficient (base e), and z the depth below the front surface. Light crosses the film once. Both theorems take their variables to be positive.
-/

open Real

namespace ContactCurrentsAndPhotonFluxIn

/-- The expression G − nS − U − pD for the current entering at the drain equals the expression G − pD − U − nS for the current leaving at the source, both divided by the elementary charge. -/
theorem drain_and_source_current_expressions_agree (G U nS pD : ℝ) (hG : 0 < G) (hU : 0 < U) (hnS : 0 < nS) (hpD : 0 < pD) :
    G - nS - U - pD = G - pD - U - nS := by
  ring

/-- The derivative of the photon flux (1 − Rf)·P·exp(−al·z) with respect to the depth z equals −al times that flux. -/
theorem exponential_photon_flux_satisfies_absorption_law (al z Rf P : ℝ) (hal : 0 < al) (hz : 0 < z) (hRf : 0 < Rf) (hP : 0 < P) :
    deriv (fun z ↦ (1 - Rf) * P * exp ((-al) * z)) z = (-al) * (1 - Rf) * P * exp ((-al) * z) := by
  have hder : HasDerivAt (fun z ↦ (1 - Rf) * P * exp ((-al) * z)) _ z :=
    ((hasDerivAt_id' _).const_mul (-al)).exp.const_mul ((1 - Rf) * P)
  rw [hder.deriv]
  ring

end ContactCurrentsAndPhotonFluxIn
